import Mathlib

/-!
# Thermal warpage of a lid over a liquid-filled joint

A liquid gallium alloy fills a circular joint between a chip and a lid that warps. The gap is axisymmetric with small slopes, and its centre value h0 stays fixed. Its second radial derivative is uniform and changes from K to K − C. The liquid edge moves from radius R to a new radius, and y is the new radius squared divided by R², minus 1. The initial gap at R is he; ee = C·R²/(2·he) and kk = K·R²/(2·he).

The lid is elastic, isotropic and free of loads, with linear expansion coefficient al. At radius r and height z above its mid-plane, its temperature change from an isothermal reference state is th − G·z. The displacements considered are ur = al·r·(th − G·z) radially and al·(th·z − G·z²/2) + al·G·r²/2 axially.
-/

open Real

namespace ThermalWarpageOfALidOver

/-- The final gap at the new liquid edge, divided by the initial edge gap he, equals 1 − ee + (kk − ee)·y. -/
theorem final_gap_at_new_edge_over_initial_edge_gap (R h0 K C y he ee kk : ℝ) (hR : 0 < R) (hh0 : 0 < h0) (hK : 0 < K) (hC : 0 < C)
    (hy : 0 < y) (ehe : he = h0 + K * R ^ 2 / 2) (eee : ee = C * R ^ 2 / (2 * he))
    (ekk : kk = K * R ^ 2 / (2 * he)) :
    (h0 + (K - C) * R ^ 2 * (1 + y) / 2) / he = 1 - ee + (kk - ee) * y := by
  subst ekk eee ehe
  field_simp
  ring

/-- The radial strain, which is the derivative of the radial displacement with respect to r, equals the free thermal strain al·(th − G·z). -/
theorem radial_strain_eq_thermal_strain (r z al G th : ℝ) (hr : 0 < r) (hz : 0 < z) (hal : 0 < al) (hG : 0 < G) (hth : 0 < th) :
    deriv (fun r ↦ al * r * (th - G * z)) r = al * (th - G * z) := by
  have hder : HasDerivAt (fun r ↦ al * r * (th - G * z)) _ r :=
    ((hasDerivAt_id' _).const_mul al).mul_const (th - G * z)
  rw [hder.deriv]
  ring

/-- The hoop strain, which is the radial displacement divided by r, equals the free thermal strain al·(th − G·z). -/
theorem hoop_strain_eq_thermal_strain (r z al G th ur : ℝ) (hr : 0 < r) (hz : 0 < z) (hal : 0 < al) (hG : 0 < G) (hth : 0 < th)
    (eur : ur = al * r * (th - G * z)) :
    ur / r = al * (th - G * z) := by
  subst eur
  field_simp

/-- The axial strain, which is the derivative of the axial displacement with respect to z, equals the free thermal strain al·(th − G·z). -/
theorem axial_strain_eq_thermal_strain (r z al G th : ℝ) (hr : 0 < r) (hz : 0 < z) (hal : 0 < al) (hG : 0 < G) (hth : 0 < th) :
    deriv (fun z ↦ al * (th * z - G * z ^ 2 / 2) + al * G * r ^ 2 / 2) z = al * (th - G * z) := by
  have hder : HasDerivAt (fun z ↦ al * (th * z - G * z ^ 2 / 2) + al * G * r ^ 2 / 2) _ z :=
    ((((hasDerivAt_id' _).const_mul th).fun_sub ((((hasDerivAt_id' _).fun_pow 2).const_mul G).div_const 2)).const_mul al).add_const (al * G * r ^ 2 / 2)
  rw [hder.deriv]
  ring

/-- The derivative of the radial displacement with respect to z is the negative of the derivative of the axial displacement with respect to r, so the two contributions to the shear strain cancel. -/
theorem shear_strain_contributions_cancel (r z al G th : ℝ) (hr : 0 < r) (hz : 0 < z) (hal : 0 < al) (hG : 0 < G) (hth : 0 < th) :
    deriv (fun z ↦ al * r * (th - G * z)) z = -deriv (fun r ↦ al * (th * z - G * z ^ 2 / 2) + al * G * r ^ 2 / 2) r := by
  have hder1 : HasDerivAt (fun z ↦ al * r * (th - G * z)) _ z :=
    (((hasDerivAt_id' _).const_mul G).const_sub th).const_mul (al * r)
  have hder2 : HasDerivAt (fun r ↦ al * (th * z - G * z ^ 2 / 2) + al * G * r ^ 2 / 2) _ r :=
    ((((hasDerivAt_id' _).fun_pow 2).const_mul (al * G)).div_const 2).const_add (al * (th * z - G * z ^ 2 / 2))
  rw [hder1.deriv, hder2.deriv]
  ring

end ThermalWarpageOfALidOver
